import Mathlib

/-!
# Debye–Hückel Coulomb terms and ionisation equilibrium in a gas

A neutral gas of atoms, ions and free electrons has one temperature, and th is kT, the Boltzmann constant times this temperature. Its charges interact in vacuum according to the linearised Debye–Hückel theory. The volume is V and the vacuum permittivity is ep. Two charged species have particle numbers Na and Nb and charges of magnitude qa and qb. Their inverse Debye length is 1/λ_D = √((Na·qa² + Nb·qb²)/(V·ep·th)), and the Coulomb part of the free energy is taken as −V·th/(12π·λ_D³).

In an ionisation step, z is the charge number of the ion before it loses an electron. For a gas of neutral atoms, singly charged ions and electrons, x is the ionised fraction of the atoms, n₁/(n₀ + n₁), with n₀ and n₁ the densities of neutral atoms and ions. The ideal part of the pressure, th times the total particle density, is pk.
-/

open Real

namespace DebyeHCkelCoulombTermsAnd

/-- The derivative of the Coulomb free energy with respect to the particle number Na, at fixed temperature, volume and Nb, is −qa²/(8π·ep·λ_D). This is the Coulomb part of the chemical potential of the first species. -/
theorem coulomb_chemical_potential_from_free_energy (th V ep Na Nb qa qb : ℝ) (hth : 0 < th) (hV : 0 < V) (hep : 0 < ep) (hNa : 0 < Na)
    (hNb : 0 < Nb) (hqa : 0 < qa) (hqb : 0 < qb) :
    deriv (fun Na ↦ (-V) * th / (12 * π) * (√((Na * qa ^ 2 + Nb * qb ^ 2) / (V * ep * th))) ^ 3) Na = (-qa ^ 2) / (8 * π * ep) * √((Na * qa ^ 2 + Nb * qb ^ 2) / (V * ep * th)) := by
  have hder : HasDerivAt (fun Na ↦ (-V) * th / (12 * π) * (√((Na * qa ^ 2 + Nb * qb ^ 2) / (V * ep * th))) ^ 3) _ Na :=
    ((((((hasDerivAt_id' _).mul_const (qa ^ 2)).add_const (Nb * qb ^ 2)).div_const (V * ep * th)).sqrt (by positivity)).fun_pow 3).const_mul ((-V) * th / (12 * π))
  rw [hder.deriv]
  field_simp
  ring

/-- Minus the derivative of the Coulomb free energy with respect to volume, at fixed temperature and particle numbers, is −th/(24π·λ_D³). This is the Coulomb part of the pressure. -/
theorem coulomb_pressure_from_free_energy (th V ep Na Nb qa qb : ℝ) (hth : 0 < th) (hV : 0 < V) (hep : 0 < ep) (hNa : 0 < Na)
    (hNb : 0 < Nb) (hqa : 0 < qa) (hqb : 0 < qb) :
    -deriv (fun V ↦ (-V) * th / (12 * π) * (√((Na * qa ^ 2 + Nb * qb ^ 2) / (V * ep * th))) ^ 3) V = (-th) / (24 * π) * (√((Na * qa ^ 2 + Nb * qb ^ 2) / (V * ep * th))) ^ 3 := by
  have hder : HasDerivAt (fun V ↦ (-V) * th / (12 * π) * (√((Na * qa ^ 2 + Nb * qb ^ 2) / (V * ep * th))) ^ 3) _ V :=
    (((hasDerivAt_id' _).fun_neg.mul_const th).div_const (12 * π)).fun_mul ((((hasDerivAt_const _ (Na * qa ^ 2 + Nb * qb ^ 2)).fun_div (((hasDerivAt_id' _).mul_const ep).mul_const th) (by positivity)).sqrt (by positivity)).fun_pow 3)
  rw [hder.deriv]
  grind

/-- When an ion of charge number z loses an electron, the sum of the squared charge numbers of the particles involved grows by 2(z + 1). -/
theorem squared_charge_change_on_ionisation (z : ℝ) (hz : 0 < z) :
    (z + 1) ^ 2 + 1 - z ^ 2 = 2 * (z + 1) := by
  ring

/-- For single ionisation with equal electron and ion densities, the product of these densities divided by the neutral density equals x²/(1 − x²) times pk/th. -/
theorem density_ratio_from_degree_of_ionisation (th pk x : ℝ) (hth : 0 < th) (hpk : 0 < pk) (hx : 0 < x)
    (hne : (1 - x) * pk / ((1 + x) * th) ≠ 0) (hne1 : 1 - x ^ 2 ≠ 0) :
    (x * pk / ((1 + x) * th)) ^ 2 / ((1 - x) * pk / ((1 + x) * th)) = x ^ 2 / (1 - x ^ 2) * pk / th := by
  grind

end DebyeHCkelCoulombTermsAnd
